import Mathlib

/-!
# Electron backscattering in a uniform field: equal reversal rates versus detailed balance

Nondegenerate electrons cross a channel 0≤x≤L in steady state at temperature T, pushed toward the drain x=L by a uniform field of magnitude E; kap = qE/(kT) (q elementary charge, k Boltzmann's constant). Forward and backward fluxes obey dF₊/dx = dF₋/dx = −F₊/lam + bb·F₋, where lam is the backscattering mean free path and bb the backward electrons' reversal rate per length. The net flux J = F₊−F₋ is constant. The wrong model takes bb = 1/lam; detailed balance demands bb = 1/lam+kap (corrected model). Fw and Fm denote F₋(x), and Jw and Jm the net flux, in the wrong and corrected models respectively. F0 = F₊(0) and FL = F₋(L) are the incoming fluxes, Feq is the equilibrium one-way flux at x, and ell = (1−exp(−kap·L))/kap is the critical length. The backscattering coefficient is F₋(0)/F₊(0) for an absorbing drain (FL=0).
-/

open Real

namespace ElectronBackscatteringInAUniformField

/-- The backward flux Fw = FL + J(L − x)/lam satisfies the flux equation with both reversal rates equal to 1/lam and forward flux Fw + J. -/
theorem wrong_profile_solves_equal_rate_equation (x L lam J FL Fw : ℝ) (hx : 0 < x) (hL : 0 < L) (hlam : 0 < lam) (hJ : 0 < J)
    (hFL : 0 < FL) (eFw : Fw = FL + J * (L - x) / lam) :
    deriv (fun x ↦ FL + J * (L - x) / lam) x = (-(Fw + J)) / lam + Fw / lam := by
  subst eFw
  have hder : HasDerivAt (fun x ↦ FL + J * (L - x) / lam) _ x :=
    ((((hasDerivAt_id' _).const_sub L).const_mul J).div_const lam).const_add FL
  rw [hder.deriv]
  ring

/-- The wrong model's backward flux equals the incoming flux FL at the drain x = L. -/
theorem wrong_profile_meets_drain_condition (L lam J FL : ℝ) (hL : 0 < L) (hlam : 0 < lam) (hJ : 0 < J) (hFL : 0 < FL) :
    FL + J * (L - L) / lam = FL := by
  ring

/-- For an absorbing drain, the wrong model's ratio F₋(0)/F₊(0) equals L/(L + lam), which does not contain the field. -/
theorem wrong_backscattering_coefficient (L lam J : ℝ) (hL : 0 < L) (hlam : 0 < lam) (hJ : 0 < J)
    (hne : 0 + J * (L - 0) / lam + J ≠ 0) :
    (0 + J * (L - 0) / lam) / (0 + J * (L - 0) / lam + J) = L / (L + lam) := by
  grind

/-- With net flux Jw = lam(F0 − FL)/(lam + L), the wrong model's forward flux at x = 0 equals the injected flux F0. -/
theorem wrong_net_flux_matches_injected_flux (L lam FL F0 Jw : ℝ) (hL : 0 < L) (hlam : 0 < lam) (hFL : 0 < FL) (hF0 : 0 < F0)
    (eJw : Jw = lam * (F0 - FL) / (lam + L)) :
    FL + Jw * (L - 0) / lam + Jw = F0 := by
  subst eJw
  field_simp
  ring

/-- For the equilibrium incoming fluxes F0 and FL = F0·exp(kap·L), the wrong model's expression for the net flux equals −lam·F0·(exp(kap·L) − 1)/(lam + L). -/
theorem wrong_net_flux_for_equilibrium_inputs (L lam kap F0 : ℝ) (hL : 0 < L) (hlam : 0 < lam) (hkap : 0 < kap) (hF0 : 0 < F0) :
    lam * (F0 - F0 * exp (kap * L)) / (lam + L) = (-lam) * F0 * (exp (kap * L) - 1) / (lam + L) := by
  ring

/-- With bb = 1/lam + kap, equal forward and backward fluxes Feq = F0·exp(kap·x) satisfy the flux equation. -/
theorem equilibrium_flux_solves_corrected_equation (x lam kap F0 Feq bb : ℝ) (hx : 0 < x) (hlam : 0 < lam) (hkap : 0 < kap) (hF0 : 0 < F0)
    (eFeq : Feq = F0 * exp (kap * x)) (ebb : bb = 1 / lam + kap) :
    deriv (fun x ↦ F0 * exp (kap * x)) x = (-Feq) / lam + bb * Feq := by
  subst ebb eFeq
  have hder : HasDerivAt (fun x ↦ F0 * exp (kap * x)) _ x :=
    ((hasDerivAt_id' _).const_mul kap).exp.const_mul F0
  rw [hder.deriv]
  ring

/-- The backward flux Fm = FL·exp(−kap(L − x)) + J(1 − exp(−kap(L − x)))/(kap·lam) satisfies the flux equation with bb = 1/lam + kap and forward flux Fm + J. -/
theorem corrected_profile_solves_flux_equation (x L lam kap J FL Fm bb : ℝ) (hx : 0 < x) (hL : 0 < L) (hlam : 0 < lam) (hkap : 0 < kap)
    (hJ : 0 < J) (hFL : 0 < FL)
    (eFm : Fm = FL * exp ((-kap) * (L - x)) + J * (1 - exp ((-kap) * (L - x))) / (kap * lam))
    (ebb : bb = 1 / lam + kap) :
    deriv (fun x ↦ FL * exp ((-kap) * (L - x)) + J * (1 - exp ((-kap) * (L - x))) / (kap * lam)) x = (-(Fm + J)) / lam + bb * Fm := by
  subst ebb eFm
  have hder : HasDerivAt (fun x ↦ FL * exp ((-kap) * (L - x)) + J * (1 - exp ((-kap) * (L - x))) / (kap * lam)) _ x :=
    ((((hasDerivAt_id' _).const_sub L).const_mul (-kap)).exp.const_mul FL).fun_add ((((((hasDerivAt_id' _).const_sub L).const_mul (-kap)).exp.const_sub 1).const_mul J).div_const (kap * lam))
  rw [hder.deriv]
  field_simp
  ring

/-- The corrected backward flux satisfies dFm/dx = kap·Fm − J/lam. -/
theorem corrected_profile_solves_reduced_equation (x L lam kap J FL Fm : ℝ) (hx : 0 < x) (hL : 0 < L) (hlam : 0 < lam) (hkap : 0 < kap)
    (hJ : 0 < J) (hFL : 0 < FL)
    (eFm : Fm = FL * exp ((-kap) * (L - x)) + J * (1 - exp ((-kap) * (L - x))) / (kap * lam)) :
    deriv (fun x ↦ FL * exp ((-kap) * (L - x)) + J * (1 - exp ((-kap) * (L - x))) / (kap * lam)) x = kap * Fm - J / lam := by
  subst eFm
  have hder : HasDerivAt (fun x ↦ FL * exp ((-kap) * (L - x)) + J * (1 - exp ((-kap) * (L - x))) / (kap * lam)) _ x :=
    ((((hasDerivAt_id' _).const_sub L).const_mul (-kap)).exp.const_mul FL).fun_add ((((((hasDerivAt_id' _).const_sub L).const_mul (-kap)).exp.const_sub 1).const_mul J).div_const (kap * lam))
  rw [hder.deriv]
  field_simp
  ring

/-- The corrected backward flux equals the incoming flux FL at the drain x = L. -/
theorem corrected_profile_meets_drain_condition (L lam kap J FL : ℝ) (hL : 0 < L) (hlam : 0 < lam) (hkap : 0 < kap) (hJ : 0 < J)
    (hFL : 0 < FL) :
    FL * exp ((-kap) * (L - L)) + J * (1 - exp ((-kap) * (L - L))) / (kap * lam) = FL := by
  norm_num

/-- At x = 0 the corrected backward flux equals FL·exp(−kap·L) + J·ell/lam. -/
theorem corrected_backward_flux_at_entrance (L lam kap J FL ell : ℝ) (hL : 0 < L) (hlam : 0 < lam) (hkap : 0 < kap) (hJ : 0 < J)
    (hFL : 0 < FL) (eell : ell = (1 - exp ((-kap) * L)) / kap) :
    FL * exp ((-kap) * (L - 0)) + J * (1 - exp ((-kap) * (L - 0))) / (kap * lam) = FL * exp ((-kap) * L) + J * ell / lam := by
  subst eell
  ring

/-- For an absorbing drain, the corrected model's ratio F₋(0)/F₊(0) equals ell/(ell + lam). -/
theorem corrected_backscattering_coefficient (L lam kap J ell : ℝ) (hL : 0 < L) (hlam : 0 < lam) (hkap : 0 < kap) (hJ : 0 < J)
    (hne : 0 * exp ((-kap) * (L - 0)) + J * (1 - exp ((-kap) * (L - 0))) / (kap * lam) + J ≠ 0)
    (hne1 : ell + lam ≠ 0) (eell : ell = (1 - exp ((-kap) * L)) / kap) :
    (0 * exp ((-kap) * (L - 0)) + J * (1 - exp ((-kap) * (L - 0))) / (kap * lam)) / (0 * exp ((-kap) * (L - 0)) + J * (1 - exp ((-kap) * (L - 0))) / (kap * lam) + J) = ell / (ell + lam) := by
  subst eell
  grind

/-- With net flux Jm = lam(F0 − FL·exp(−kap·L))/(lam + ell), the corrected model's forward flux at x = 0 equals the injected flux F0. -/
theorem corrected_net_flux_matches_injected_flux (L lam kap FL F0 ell Jm : ℝ) (hL : 0 < L) (hlam : 0 < lam) (hkap : 0 < kap)
    (hFL : 0 < FL) (hF0 : 0 < F0) (hne : lam + ell ≠ 0)
    (eell : ell = (1 - exp ((-kap) * L)) / kap)
    (eJm : Jm = lam * (F0 - FL * exp ((-kap) * L)) / (lam + ell)) :
    FL * exp ((-kap) * (L - 0)) + Jm * (1 - exp ((-kap) * (L - 0))) / (kap * lam) + Jm = F0 := by
  subst eJm eell
  grind

end ElectronBackscatteringInAUniformField
